import Mathlib

/-!
# Acceptor ionisation from two flat-band capacitances

A metal-insulator-semiconductor capacitor with a nondegenerate p-type substrate is read at flat band at two frequencies. Its single acceptor level follows the lower frequency fully and the higher one not at all; holes follow both. There are no compensating donors, and interface states and series resistance do not contribute.

The capacitances are xo for the insulator, and xl and xh for the whole capacitor at the lower and higher frequency. Removing the series insulator gives the semiconductor capacitances, whose squared ratio (lower to higher frequency) is Rs. The ionised fraction of the acceptors is f = 2 − Rs. A stray capacitance common to xo, xl and xh is sx.

The thermal energy kT is u. The ionisation energy is u·ln(N(1 − f)/(g·p·f)), with hole density p ∝ u, valence-band effective density of states N ∝ u^(3/2) and acceptor degeneracy factor g. The temperature-independent factor ps is N(1 − f)/(g·p·f·√u).
-/

open Real

namespace AcceptorIonisationFromTwoFlatBand

/-- The derivative of the inferred ionised fraction with respect to the capacitance read at the lower frequency is −2·Rs·xo/(xl(xo − xl)). -/
theorem deriv_ionised_fraction_low_frequency_capacitance (xo xl xh Rs : ℝ) (hxo : 0 < xo) (hxl : 0 < xl) (hxh : 0 < xh) (hne : xh * (xo - xl) ≠ 0)
    (hne1 : xl * (xo - xl) ≠ 0) (eRs : Rs = (xl * (xo - xh) / (xh * (xo - xl))) ^ 2) :
    deriv (fun xl ↦ 2 - (xl * (xo - xh) / (xh * (xo - xl))) ^ 2) xl = (-2) * Rs * xo / (xl * (xo - xl)) := by
  subst eRs
  have hder : HasDerivAt (fun xl ↦ 2 - (xl * (xo - xh) / (xh * (xo - xl))) ^ 2) _ xl :=
    ((((hasDerivAt_id' _).mul_const (xo - xh)).fun_div (((hasDerivAt_id' _).const_sub xo).const_mul xh) hne).fun_pow 2).const_sub 2
  rw [hder.deriv]
  grind

/-- The derivative of the inferred ionised fraction with respect to the capacitance read at the higher frequency is 2·Rs·xo/(xh(xo − xh)). -/
theorem deriv_ionised_fraction_high_frequency_capacitance (xo xl xh Rs : ℝ) (hxo : 0 < xo) (hxl : 0 < xl) (hxh : 0 < xh) (hne : xh * (xo - xl) ≠ 0)
    (hne1 : xh * (xo - xh) ≠ 0) (eRs : Rs = (xl * (xo - xh) / (xh * (xo - xl))) ^ 2) :
    deriv (fun xh ↦ 2 - (xl * (xo - xh) / (xh * (xo - xl))) ^ 2) xh = 2 * Rs * xo / (xh * (xo - xh)) := by
  subst eRs
  have hder : HasDerivAt (fun xh ↦ 2 - (xl * (xo - xh) / (xh * (xo - xl))) ^ 2) _ xh :=
    (((((hasDerivAt_id' _).const_sub xo).const_mul xl).fun_div ((hasDerivAt_id' _).mul_const (xo - xl)) hne).fun_pow 2).const_sub 2
  rw [hder.deriv]
  grind

/-- The derivative of the inferred ionised fraction with respect to the insulator capacitance is 2·Rs·(xl − xh)/((xo − xl)(xo − xh)). -/
theorem deriv_ionised_fraction_insulator_capacitance (xo xl xh Rs : ℝ) (hxo : 0 < xo) (hxl : 0 < xl) (hxh : 0 < xh) (hne : xh * (xo - xl) ≠ 0)
    (hne1 : (xo - xl) * (xo - xh) ≠ 0) (eRs : Rs = (xl * (xo - xh) / (xh * (xo - xl))) ^ 2) :
    deriv (fun xo ↦ 2 - (xl * (xo - xh) / (xh * (xo - xl))) ^ 2) xo = 2 * Rs * (xl - xh) / ((xo - xl) * (xo - xh)) := by
  subst eRs
  have hder : HasDerivAt (fun xo ↦ 2 - (xl * (xo - xh) / (xh * (xo - xl))) ^ 2) _ xo :=
    (((((hasDerivAt_id' _).sub_const xh).const_mul xl).fun_div (((hasDerivAt_id' _).sub_const xl).const_mul xh) hne).fun_pow 2).const_sub 2
  rw [hder.deriv]
  grind

/-- When the same stray capacitance is added to all three capacitances, the derivative of the inferred ionised fraction with respect to it, taken at zero stray capacitance, is 2·Rs·(xl − xh)/(xl·xh). -/
theorem deriv_ionised_fraction_common_stray_capacitance (xo xl xh Rs : ℝ) (hxo : 0 < xo) (hxl : 0 < xl) (hxh : 0 < xh) (hne : xh * (xo - xl) ≠ 0)
    (hne1 : (xh + 0) * (xo - xl) ≠ 0) (eRs : Rs = (xl * (xo - xh) / (xh * (xo - xl))) ^ 2) :
    deriv (fun sx ↦ 2 - ((xl + sx) * (xo - xh) / ((xh + sx) * (xo - xl))) ^ 2) 0 = 2 * Rs * (xl - xh) / (xl * xh) := by
  subst eRs
  have hder : HasDerivAt (fun sx ↦ 2 - ((xl + sx) * (xo - xh) / ((xh + sx) * (xo - xl))) ^ 2) _ 0 :=
    (((((hasDerivAt_id' _).const_add xl).mul_const (xo - xh)).fun_div (((hasDerivAt_id' _).const_add xh).mul_const (xo - xl)) (by positivity)).fun_pow 2).const_sub 2
  rw [hder.deriv]
  grind

/-- With ps held fixed, the derivative of the inferred ionisation energy with respect to the thermal energy kT is the ionisation energy divided by kT, plus one half. -/
theorem deriv_ionisation_energy_thermal_energy (u ps : ℝ) (hu : 0 < u) (hps : 0 < ps) :
    deriv (fun u ↦ u * log (ps * (√u) ^ 3 / u)) u = log (ps * √u) + 1 / 2 := by
  have hder : HasDerivAt (fun u ↦ u * log (ps * (√u) ^ 3 / u)) _ u :=
    (hasDerivAt_id' _).fun_mul ((((((hasDerivAt_id' _).sqrt (by positivity)).fun_pow 3).const_mul ps).fun_div (hasDerivAt_id' _) (by positivity)).log (by positivity))
  rw [hder.deriv]
  grind

end AcceptorIonisationFromTwoFlatBand
